import Mathlib

/-!
# Charge sharing between DRAM cells and a bit line in a triple-row activation

Three DRAM cells share charge with a bit line of capacitance Bs, precharged to Vs/2 (Vs: supply voltage). Capacitances are constant and nothing leaks, so the settled voltage is the capacitance-weighted mean of the node voltages; the shift is this minus Vs/2. Ideal cells have capacitance Cs and store ones at Vs, zeros at ground; k cells store ones, dV is the three-cell shift, and n generalises the cell count.

Unequal cells have capacitances c1, c2, c3; CT is the total including Bs. In the identity for W, v1, v2, v3 are cell voltages, vb the bit-line voltage, vf the weighted mean of all four, and W half the capacitance-weighted sum of squared deviations from vf. In the derivative, v1, v2, v3 are initial cell voltages minus Vs/2, and sh is the shift. Finally, es is the relative capacitance tolerance and ds a stored one's voltage loss.
-/

open Real

namespace ChargeSharingBetweenDramCellsAnd

/-- For three equal cells of which k store a one, the settled voltage (Bs·Vs/2 + k·Cs·Vs)/(3·Cs + Bs) minus the precharge level Vs/2 equals dV = (2k − 3)·Cs·Vs/(2(3·Cs + Bs)). -/
theorem three_cell_bit_line_shift (Cs Bs Vs k dV : ℝ) (hCs : 0 < Cs) (hBs : 0 < Bs) (hVs : 0 < Vs)
    (edV : dV = (2 * k - 3) * Cs * Vs / (2 * (3 * Cs + Bs))) :
    (Bs * Vs / 2 + k * Cs * Vs) / (3 * Cs + Bs) - Vs / 2 = dV := by
  subst edV
  field_simp
  ring

/-- For n equal cells of which k store a one, the settled voltage (Bs·Vs/2 + k·Cs·Vs)/(n·Cs + Bs) minus Vs/2 equals (2k − n)·Cs·Vs/(2(n·Cs + Bs)). -/
theorem n_cell_bit_line_shift (Cs Bs Vs n k : ℝ) (hCs : 0 < Cs) (hBs : 0 < Bs) (hVs : 0 < Vs) (hn : 0 < n) :
    (Bs * Vs / 2 + k * Cs * Vs) / (n * Cs + Bs) - Vs / 2 = (2 * k - n) * Cs * Vs / (2 * (n * Cs + Bs)) := by
  field_simp
  ring

/-- The squared voltage differences between the three cells and the bit line, weighted by the cell capacitances, sum to 2W + CT·(vb − vf)². -/
theorem weighted_squared_cell_to_line_differences (Bs v1 v2 v3 vb c1 c2 c3 CT vf W : ℝ) (hBs : 0 < Bs) (hc1 : 0 < c1) (hc2 : 0 < c2)
    (hc3 : 0 < c3) (eCT : CT = Bs + c1 + c2 + c3)
    (evf : vf = (Bs * vb + c1 * v1 + c2 * v2 + c3 * v3) / CT)
    (eW : W = (Bs * (vb - vf) ^ 2 + c1 * (v1 - vf) ^ 2 + c2 * (v2 - vf) ^ 2 + c3 * (v3 - vf) ^ 2) / 2) :
    c1 * (v1 - vb) ^ 2 + c2 * (v2 - vb) ^ 2 + c3 * (v3 - vb) ^ 2 = 2 * W + CT * (vb - vf) ^ 2 := by
  subst eW evf eCT
  field_simp
  ring

/-- For unequal cells, the derivative of the shift sh with respect to the capacitance c1 is (v1 − sh)/CT, where v1 is the first cell's initial deviation from Vs/2. -/
theorem shift_derivative_wrt_cell_capacitance (Bs v1 v2 v3 c1 c2 c3 CT sh : ℝ) (hBs : 0 < Bs) (hc1 : 0 < c1) (hc2 : 0 < c2)
    (hc3 : 0 < c3) (eCT : CT = Bs + c1 + c2 + c3)
    (esh : sh = (c1 * v1 + c2 * v2 + c3 * v3) / CT) :
    deriv (fun c1 ↦ (c1 * v1 + c2 * v2 + c3 * v3) / (Bs + c1 + c2 + c3)) c1 = (v1 - sh) / CT := by
  subst esh eCT
  have hder : HasDerivAt (fun c1 ↦ (c1 * v1 + c2 * v2 + c3 * v3) / (Bs + c1 + c2 + c3)) _ c1 :=
    ((((hasDerivAt_id' _).mul_const v1).add_const (c2 * v2)).add_const (c3 * v3)).fun_div ((((hasDerivAt_id' _).const_add Bs).add_const c2).add_const c3) (by positivity)
  rw [hder.deriv]
  field_simp

/-- With two ones stored at Vs − ds on capacitances (1 − es)·Cs and a zero stored at ground on (1 + es)·Cs, the shift equals Cs·((1 − 3·es)·Vs − 4(1 − es)·ds)/(2((3 − es)·Cs + Bs)), provided the denominators are nonzero. -/
theorem shift_for_two_weakened_ones_and_enlarged_zero (Cs Bs Vs es ds : ℝ) (hCs : 0 < Cs) (hBs : 0 < Bs) (hVs : 0 < Vs) (hes : 0 < es)
    (hds : 0 < ds) (hne : Bs + (1 - es) * Cs + (1 - es) * Cs + (1 + es) * Cs ≠ 0)
    (hne1 : 2 * ((3 - es) * Cs + Bs) ≠ 0) :
    ((1 - es) * Cs * (Vs / 2 - ds) + (1 - es) * Cs * (Vs / 2 - ds) + (1 + es) * Cs * ((-Vs) / 2)) / (Bs + (1 - es) * Cs + (1 - es) * Cs + (1 + es) * Cs) = Cs * ((1 - 3 * es) * Vs - 4 * (1 - es) * ds) / (2 * ((3 - es) * Cs + Bs)) := by
  field_simp
  ring

end ChargeSharingBetweenDramCellsAnd
